import Mathlib

/-!
# Resonance of a clamped diaphragm loaded by a liquid: scaling with radius and liquid density

A thin, tension-free circular plate, clamped at its edge in a rigid baffle, vibrates with small deflections. An inviscid, incompressible liquid fills the half-space on one side, and the other side is evacuated. If the plate keeps its vacuum mode shape, its fundamental frequency is f = f_vac/√(1 + C₀ρa/σ), where f_vac is the frequency in vacuum, a the radius, ρ the liquid density, σ the plate's mass per area and C₀ ≈ 0.654. For fixed layers, f_vac is proportional to 1/a².

The symbols x and m change meaning between the theorems. In the radius theorem, x is a and m is C₀ρ/σ. In the density theorem, x is ρ and m is C₀a/σ. In both, m·x is the ratio of the liquid's kinetic energy to the plate's.
-/

open Real

namespace ResonanceOfAClampedDiaphragmLoaded

/-- For a frequency proportional to 1/(x²√(1 + m·x)), with x the radius, the local scaling exponent d ln f/d ln x is −2 − m·x/(2(1 + m·x)). -/
theorem frequency_scaling_exponent_radius (x m : ℝ) (hx : 0 < x) (hm : 0 < m) :
    x * deriv (fun x ↦ log (1 / x ^ 2 / √(1 + m * x))) x = (-2) - m * x / (2 * (1 + m * x)) := by
  have hder : HasDerivAt (fun x ↦ log (1 / x ^ 2 / √(1 + m * x))) _ x :=
    (((hasDerivAt_const _ 1).fun_div ((hasDerivAt_id' _).fun_pow 2) (by positivity)).fun_div ((((hasDerivAt_id' _).const_mul m).const_add 1).sqrt (by positivity)) (by positivity)).log (by positivity)
  rw [hder.deriv]
  field_simp
  rw [Real.sq_sqrt (by positivity)]
  ring

/-- For a frequency proportional to 1/√(1 + m·x), with x the liquid density, the local scaling exponent d ln f/d ln x is −m·x/(2(1 + m·x)). -/
theorem frequency_scaling_exponent_liquid_density (x m : ℝ) (hx : 0 < x) (hm : 0 < m) :
    x * deriv (fun x ↦ log (1 / √(1 + m * x))) x = (-m) * x / (2 * (1 + m * x)) := by
  have hder : HasDerivAt (fun x ↦ log (1 / √(1 + m * x))) _ x :=
    ((hasDerivAt_const _ 1).fun_div ((((hasDerivAt_id' _).const_mul m).const_add 1).sqrt (by positivity)) (by positivity)).log (by positivity)
  rw [hder.deriv]
  field_simp
  rw [Real.sq_sqrt (by positivity)]
  ring

end ResonanceOfAClampedDiaphragmLoaded
